import Mathlib

/-!
# Sensitivities of level-energy moments to absorption line data in a strained semiconductor

An orthorhombic semiconductor film has three valence doublets, formed from the orbitals X, Y and Z by spin-orbit coupling. Light polarised along z lifts electrons from them to an s-like state and couples only to the Z part of each doublet. x1, x2, x3 are the energies of the doublets, counted from a fixed zero below all of them, and y1, y2, y3 are the strengths of their absorption lines. YY is the total strength y1 + y2 + y3. mS is the mean of the doublet energies weighted by strength; in this model it is the energy of the Z orbital. tS is the sum of the three deviations x1 − mS, x2 − mS and x3 − mS; in the model it equals the energies of X and Y, each relative to Z, added together. Each derivative is taken with the other energies and strengths held fixed.
-/

open Real

namespace SensitivitiesOfLevelEnergyMomentsTo

/-- The derivative of the strength-weighted mean energy with respect to the energy of the first doublet is that doublet's share of the total strength, y1 / YY. -/
theorem deriv_weighted_mean_energy_wrt_level_energy (x1 x2 x3 y1 y2 y3 YY : ℝ) (hx1 : 0 < x1) (hx2 : 0 < x2) (hx3 : 0 < x3) (hy1 : 0 < y1)
    (hy2 : 0 < y2) (hy3 : 0 < y3) (eYY : YY = y1 + y2 + y3) :
    deriv (fun x1 ↦ (y1 * x1 + y2 * x2 + y3 * x3) / (y1 + y2 + y3)) x1 = y1 / YY := by
  subst eYY
  have hder : HasDerivAt (fun x1 ↦ (y1 * x1 + y2 * x2 + y3 * x3) / (y1 + y2 + y3)) _ x1 :=
    ((((hasDerivAt_id' _).const_mul y1).add_const (y2 * x2)).add_const (y3 * x3)).div_const (y1 + y2 + y3)
  rw [hder.deriv]
  ring

/-- The derivative of the strength-weighted mean energy with respect to the first line strength is the deviation of the first doublet's energy from that mean, divided by the total strength. -/
theorem deriv_weighted_mean_energy_wrt_line_strength (x1 x2 x3 y1 y2 y3 YY mS : ℝ) (hx1 : 0 < x1) (hx2 : 0 < x2) (hx3 : 0 < x3) (hy1 : 0 < y1)
    (hy2 : 0 < y2) (hy3 : 0 < y3) (eYY : YY = y1 + y2 + y3)
    (emS : mS = (y1 * x1 + y2 * x2 + y3 * x3) / YY) :
    deriv (fun y1 ↦ (y1 * x1 + y2 * x2 + y3 * x3) / (y1 + y2 + y3)) y1 = (x1 - mS) / YY := by
  subst emS eYY
  have hder : HasDerivAt (fun y1 ↦ (y1 * x1 + y2 * x2 + y3 * x3) / (y1 + y2 + y3)) _ y1 :=
    ((((hasDerivAt_id' _).mul_const x1).add_const (y2 * x2)).add_const (y3 * x3)).fun_div (((hasDerivAt_id' _).add_const y2).add_const y3) (by positivity)
  rw [hder.deriv]
  field_simp

/-- The derivative of the sum of the three energy deviations from the weighted mean with respect to the first doublet's energy is one minus three times that doublet's share of the total strength. -/
theorem deriv_sum_of_deviations_wrt_level_energy (x1 x2 x3 y1 y2 y3 YY : ℝ) (hx1 : 0 < x1) (hx2 : 0 < x2) (hx3 : 0 < x3) (hy1 : 0 < y1)
    (hy2 : 0 < y2) (hy3 : 0 < y3) (eYY : YY = y1 + y2 + y3) :
    deriv (fun x1 ↦ x1 + x2 + x3 - 3 * ((y1 * x1 + y2 * x2 + y3 * x3) / (y1 + y2 + y3))) x1 = 1 - 3 * y1 / YY := by
  subst eYY
  have hder : HasDerivAt (fun x1 ↦ x1 + x2 + x3 - 3 * ((y1 * x1 + y2 * x2 + y3 * x3) / (y1 + y2 + y3))) _ x1 :=
    (((hasDerivAt_id' _).add_const x2).add_const x3).fun_sub ((((((hasDerivAt_id' _).const_mul y1).add_const (y2 * x2)).add_const (y3 * x3)).div_const (y1 + y2 + y3)).const_mul 3)
  rw [hder.deriv]
  ring

/-- The derivative of the sum of the three energy deviations from the weighted mean with respect to the first line strength is −3 times the first doublet's deviation, divided by the total strength. -/
theorem deriv_sum_of_deviations_wrt_line_strength (x1 x2 x3 y1 y2 y3 YY mS : ℝ) (hx1 : 0 < x1) (hx2 : 0 < x2) (hx3 : 0 < x3) (hy1 : 0 < y1)
    (hy2 : 0 < y2) (hy3 : 0 < y3) (eYY : YY = y1 + y2 + y3)
    (emS : mS = (y1 * x1 + y2 * x2 + y3 * x3) / YY) :
    deriv (fun y1 ↦ x1 + x2 + x3 - 3 * ((y1 * x1 + y2 * x2 + y3 * x3) / (y1 + y2 + y3))) y1 = (-3) * (x1 - mS) / YY := by
  subst emS eYY
  have hder : HasDerivAt (fun y1 ↦ x1 + x2 + x3 - 3 * ((y1 * x1 + y2 * x2 + y3 * x3) / (y1 + y2 + y3))) _ y1 :=
    ((((((hasDerivAt_id' _).mul_const x1).add_const (y2 * x2)).add_const (y3 * x3)).fun_div (((hasDerivAt_id' _).add_const y2).add_const y3) (by positivity)).const_mul 3).const_sub (x1 + x2 + x3)
  rw [hder.deriv]
  field_simp

/-- The derivative of the sum of the three squared energy deviations from the weighted mean with respect to the first doublet's energy is twice that doublet's deviation minus 2 tS times its share of the total strength. -/
theorem deriv_sum_of_squared_deviations_wrt_level_energy (x1 x2 x3 y1 y2 y3 YY mS tS : ℝ) (hx1 : 0 < x1) (hx2 : 0 < x2) (hx3 : 0 < x3)
    (hy1 : 0 < y1) (hy2 : 0 < y2) (hy3 : 0 < y3) (eYY : YY = y1 + y2 + y3)
    (emS : mS = (y1 * x1 + y2 * x2 + y3 * x3) / YY) (etS : tS = x1 + x2 + x3 - 3 * mS) :
    deriv (fun x1 ↦ (x1 - (y1 * x1 + y2 * x2 + y3 * x3) / (y1 + y2 + y3)) ^ 2 + (x2 - (y1 * x1 + y2 * x2 + y3 * x3) / (y1 + y2 + y3)) ^ 2 + (x3 - (y1 * x1 + y2 * x2 + y3 * x3) / (y1 + y2 + y3)) ^ 2) x1 = 2 * (x1 - mS) - 2 * tS * y1 / YY := by
  subst etS emS eYY
  have hder : HasDerivAt (fun x1 ↦ (x1 - (y1 * x1 + y2 * x2 + y3 * x3) / (y1 + y2 + y3)) ^ 2 + (x2 - (y1 * x1 + y2 * x2 + y3 * x3) / (y1 + y2 + y3)) ^ 2 + (x3 - (y1 * x1 + y2 * x2 + y3 * x3) / (y1 + y2 + y3)) ^ 2) _ x1 :=
    ((((hasDerivAt_id' _).fun_sub (((((hasDerivAt_id' _).const_mul y1).add_const (y2 * x2)).add_const (y3 * x3)).div_const (y1 + y2 + y3))).fun_pow 2).fun_add (((((((hasDerivAt_id' _).const_mul y1).add_const (y2 * x2)).add_const (y3 * x3)).div_const (y1 + y2 + y3)).const_sub x2).fun_pow 2)).fun_add (((((((hasDerivAt_id' _).const_mul y1).add_const (y2 * x2)).add_const (y3 * x3)).div_const (y1 + y2 + y3)).const_sub x3).fun_pow 2)
  rw [hder.deriv]
  ring

end SensitivitiesOfLevelEnergyMomentsTo
